import Mathlib

/-!
# Ion population and ion share in pulsed sputtering

In pulsed sputtering, atoms sputtered from a target are partly ionised while the target voltage is on. The ionisation region is empty at the start of the pulse, and t is the time since then, during the pulse. Ions are created at the constant rate g (ions per unit time) and stay in the region for an exponentially distributed time with mean tau, so the loss rate is the ion population divided by tau.

Of the sputtered atoms, a fraction al is ionised. The effective return probability be is the fraction of the created ions that returns to the target. All other ions and all neutrals reach the substrate. The ion share of this flux is therefore al·(1 − be)/(1 − al·be).
-/

open Real

namespace IonPopulationAndIonShareIn

/-- During the pulse, the ion population g·tau·(1 − exp(−t/tau)) changes in time at the creation rate g minus the loss rate, which is the population divided by tau. -/
theorem ion_population_satisfies_rate_equation (t tau g : ℝ) (ht : 0 < t) (htau : 0 < tau) (hg : 0 < g) :
    deriv (fun t ↦ g * tau * (1 - exp ((-t) / tau))) t = g - g * tau * (1 - exp ((-t) / tau)) / tau := by
  have hder : HasDerivAt (fun t ↦ g * tau * (1 - exp ((-t) / tau))) _ t :=
    (((hasDerivAt_id' _).fun_neg.div_const tau).exp.const_sub 1).const_mul (g * tau)
  rw [hder.deriv]
  field_simp
  ring

/-- At a fixed ionised fraction al, the derivative of the ion share of the flux to the substrate with respect to the effective return probability be is −al·(1 − al)/(1 − al·be)². -/
theorem deriv_ion_share_wrt_return_probability (al be : ℝ) (hal : 0 < al) (hbe : 0 < be) (hne : 1 - al * be ≠ 0)
    (hne1 : (1 - al * be) ^ 2 ≠ 0) :
    deriv (fun be ↦ al * (1 - be) / (1 - al * be)) be = (-al) * (1 - al) / (1 - al * be) ^ 2 := by
  have hder : HasDerivAt (fun be ↦ al * (1 - be) / (1 - al * be)) _ be :=
    (((hasDerivAt_id' _).const_sub 1).const_mul al).fun_div (((hasDerivAt_id' _).const_mul al).const_sub 1) hne
  rw [hder.deriv]
  ring

end IonPopulationAndIonShareIn
